import Mathlib

/-!
# Electrostatic discharge into a protected CMOS input

A capacitor of capacitance cc, charged to the voltage u0, discharges through a resistor rh into the pad of an unpowered CMOS input. From the pad, the current flows through a diode, the VDD bus, a clamp and the VSS bus to the grounded VSS pin, to which all voltages refer. Diode and clamp each drop a fixed voltage plus a resistive one: uo is the sum of their fixed voltages, rp the sum of their resistances. The resistance of both buses together is rb. Inductance, on-chip capacitance and the clamp's turn-on delay are neglected.

The capacitor voltage at time t after the start is taken as uo + (u0 − uo)·exp(−t/(rh·cc)), with rp and rb neglected against rh. The pad voltage at the start, with rp and rb included, is uo + (u0 − uo)·(rp + rb)/(rh + rp + rb).
-/

open Real

namespace ElectrostaticDischargeIntoAProtectedCmos

/-- For the exponentially decaying capacitor voltage, the discharge current, −cc times the time derivative of that voltage, equals (u0 − uo)·exp(−t/(rh·cc))/rh. -/
theorem discharge_current_of_exponential_capacitor_voltage (u0 uo rh t cc : ℝ) (hu0 : 0 < u0) (huo : 0 < uo) (hrh : 0 < rh) (ht : 0 < t)
    (hcc : 0 < cc) :
    (-cc) * deriv (fun t ↦ uo + (u0 - uo) * exp ((-t) / (rh * cc))) t = (u0 - uo) * exp ((-t) / (rh * cc)) / rh := by
  have hder : HasDerivAt (fun t ↦ uo + (u0 - uo) * exp ((-t) / (rh * cc))) _ t :=
    (((hasDerivAt_id' _).fun_neg.div_const (rh * cc)).exp.const_mul (u0 - uo)).const_add uo
  rw [hder.deriv]
  field_simp

/-- The derivative of the pad voltage at the start of the discharge with respect to the bus resistance rb is (u0 − uo)·rh/(rh + rp + rb)². -/
theorem deriv_initial_pad_voltage_wrt_bus_resistance (u0 uo rh rp rb : ℝ) (hu0 : 0 < u0) (huo : 0 < uo) (hrh : 0 < rh) (hrp : 0 < rp)
    (hrb : 0 < rb) :
    deriv (fun rb ↦ uo + (u0 - uo) * (rp + rb) / (rh + rp + rb)) rb = (u0 - uo) * rh / (rh + rp + rb) ^ 2 := by
  have hder : HasDerivAt (fun rb ↦ uo + (u0 - uo) * (rp + rb) / (rh + rp + rb)) _ rb :=
    ((((hasDerivAt_id' _).const_add rp).const_mul (u0 - uo)).fun_div ((hasDerivAt_id' _).const_add (rh + rp)) (by positivity)).const_add uo
  rw [hder.deriv]
  ring

end ElectrostaticDischargeIntoAProtectedCmos
